import Mathlib

/-!
# A smoothed Coulomb potential and the Coulomb cusp slope

One electron moves about a fixed centre of charge Z > 0, in Hartree atomic units; r is its distance from the centre. The Coulomb potential −Z/r is replaced by the smoothed potential

V = −(Z/r)[1 − exp(−al·r²)] + al·Z·r·exp(−be·r²) + ga·exp(−de·r²) + gb·exp(−df·r²).

Here al, be, de and df are positive Gaussian exponents, and ga and gb are the amplitudes of two added Gaussians, taken positive. U is an expression for r·V that contains no division by r.

An orbital of angular momentum l has radial part r^l·f(r) and has a cusp when f′(0) ≠ 0, the prime denoting d/dr. For the bare Coulomb potential, Kato's cusp condition is f′(0)/f(0) = −Z/(l + 1). Below, l is treated as a positive real number.
-/

open Real

namespace ASmoothedCoulombPotentialAndThe

/-- For r > 0, the smoothed potential V multiplied by r equals U = −Z[1 − exp(−al·r²)] + al·Z·r²·exp(−be·r²) + r·ga·exp(−de·r²) + r·gb·exp(−df·r²). -/
theorem r_mul_smoothed_potential_eq (r Z al be ga gb de df U V : ℝ) (hr : 0 < r) (hZ : 0 < Z) (hal : 0 < al) (hbe : 0 < be)
    (hga : 0 < ga) (hgb : 0 < gb) (hde : 0 < de) (hdf : 0 < df)
    (eU : U = (-Z) * (1 - exp ((-al) * r ^ 2)) + al * Z * r ^ 2 * exp ((-be) * r ^ 2) + r * ga * exp ((-de) * r ^ 2) + r * gb * exp ((-df) * r ^ 2))
    (eV : V = (-(Z / r)) * (1 - exp ((-al) * r ^ 2)) + al * Z * r * exp ((-be) * r ^ 2) + ga * exp ((-de) * r ^ 2) + gb * exp ((-df) * r ^ 2)) :
    r * V = U := by
  subst eV eU
  field_simp

/-- For Z > 0 and l > 0, the derivative of exp(−Z·r/(l + 1)) with respect to r at r = 0 is −Z/(l + 1), the value in Kato's cusp condition. -/
theorem exponential_slope_at_origin_eq_kato_value (Z l : ℝ) (hZ : 0 < Z) (hl : 0 < l) :
    deriv (fun r ↦ exp ((-Z) * r / (l + 1))) 0 = (-Z) / (l + 1) := by
  have hder : HasDerivAt (fun r ↦ exp ((-Z) * r / (l + 1))) _ 0 :=
    (((hasDerivAt_id' _).const_mul (-Z)).div_const (l + 1)).exp
  rw [hder.deriv]
  norm_num

end ASmoothedCoulombPotentialAndThe
